import Mathlib

/-!
# Complete positivity: noisy transposition and a relaxing spin 1

A linear map on dd×dd matrices is completely positive exactly when its Choi matrix is positive semidefinite. Transposition with weight η plus complete depolarisation with weight 1−η has Choi eigenvalue (1−η)/dd−η on antisymmetric vectors.

A spin 1 with levels +, 0, − relaxes for time tau with constant positive rates. Populations are exchanged symmetrically at rate r1 between 0 and ±, and r2 between + and −. The transition probabilities are psym (+→+, −→−), qsym (0→0), usym (0→±, ±→0, each) and vsym (+→−, −→+). Coherences between 0 and ± decay as a = exp(−ga·tau), those between + and − as b = exp(−gb·tau). This relaxation is completely positive exactly when the Choi eigenvalue psym−b and the 2×2 Choi block determinant qsym·(psym+b)−2a² are nonnegative. The symbol yy stands for exp(−r1·tau).
-/

open Real

namespace CompletePositivityNoisyTranspositionAndA

/-- For transposition mixed with complete depolarisation, the antisymmetric Choi eigenvalue (1−η)/dd − η is zero at the weight η = 1/(dd+1). -/
theorem antisymmetric_choi_eigenvalue_vanishes_at_threshold (dd : ℝ) (hdd : 0 < dd) :
    (1 - 1 / (dd + 1)) / dd - 1 / (dd + 1) = 0 := by
  field_simp
  ring

/-- The closed form of psym, the probability of finding the spin in its initial level + or −, satisfies d(psym)/d(tau) = −(r1+r2)·psym + r1·usym + r2·vsym for tau > 0. -/
theorem stay_probability_plus_minus_satisfies_rate_equation (tau r1 r2 psym usym vsym : ℝ) (htau : 0 < tau) (hr1 : 0 < r1) (hr2 : 0 < r2)
    (epsym : psym = 1 / 3 + exp ((-3) * r1 * tau) / 6 + exp ((-(r1 + 2 * r2)) * tau) / 2)
    (eusym : usym = (1 - exp ((-3) * r1 * tau)) / 3)
    (evsym : vsym = 1 / 3 + exp ((-3) * r1 * tau) / 6 - exp ((-(r1 + 2 * r2)) * tau) / 2) :
    deriv (fun tau ↦ 1 / 3 + exp ((-3) * r1 * tau) / 6 + exp ((-(r1 + 2 * r2)) * tau) / 2) tau = (-(r1 + r2)) * psym + r1 * usym + r2 * vsym := by
  subst evsym eusym epsym
  have hder : HasDerivAt (fun tau ↦ 1 / 3 + exp ((-3) * r1 * tau) / 6 + exp ((-(r1 + 2 * r2)) * tau) / 2) _ tau :=
    ((((hasDerivAt_id' _).const_mul ((-3) * r1)).exp.div_const 6).const_add (1 / 3)).fun_add (((hasDerivAt_id' _).const_mul (-(r1 + 2 * r2))).exp.div_const 2)
  rw [hder.deriv]
  ring

/-- The closed form of usym, the transition probability between 0 and either of ±, satisfies d(usym)/d(tau) = r1·psym − 2·r1·usym + r1·vsym for tau > 0. -/
theorem transition_probability_zero_level_satisfies_rate_equation (tau r1 r2 psym usym vsym : ℝ) (htau : 0 < tau) (hr1 : 0 < r1) (hr2 : 0 < r2)
    (epsym : psym = 1 / 3 + exp ((-3) * r1 * tau) / 6 + exp ((-(r1 + 2 * r2)) * tau) / 2)
    (eusym : usym = (1 - exp ((-3) * r1 * tau)) / 3)
    (evsym : vsym = 1 / 3 + exp ((-3) * r1 * tau) / 6 - exp ((-(r1 + 2 * r2)) * tau) / 2) :
    deriv (fun tau ↦ (1 - exp ((-3) * r1 * tau)) / 3) tau = r1 * psym - 2 * r1 * usym + r1 * vsym := by
  subst evsym eusym epsym
  have hder : HasDerivAt (fun tau ↦ (1 - exp ((-3) * r1 * tau)) / 3) _ tau :=
    (((hasDerivAt_id' _).const_mul ((-3) * r1)).exp.const_sub 1).div_const 3
  rw [hder.deriv]
  ring

/-- The closed form of vsym, the transition probability between + and −, satisfies d(vsym)/d(tau) = r2·psym + r1·usym − (r1+r2)·vsym for tau > 0. -/
theorem transition_probability_plus_minus_satisfies_rate_equation (tau r1 r2 psym usym vsym : ℝ) (htau : 0 < tau) (hr1 : 0 < r1) (hr2 : 0 < r2)
    (epsym : psym = 1 / 3 + exp ((-3) * r1 * tau) / 6 + exp ((-(r1 + 2 * r2)) * tau) / 2)
    (eusym : usym = (1 - exp ((-3) * r1 * tau)) / 3)
    (evsym : vsym = 1 / 3 + exp ((-3) * r1 * tau) / 6 - exp ((-(r1 + 2 * r2)) * tau) / 2) :
    deriv (fun tau ↦ 1 / 3 + exp ((-3) * r1 * tau) / 6 - exp ((-(r1 + 2 * r2)) * tau) / 2) tau = r2 * psym + r1 * usym - (r1 + r2) * vsym := by
  subst evsym eusym epsym
  have hder : HasDerivAt (fun tau ↦ 1 / 3 + exp ((-3) * r1 * tau) / 6 - exp ((-(r1 + 2 * r2)) * tau) / 2) _ tau :=
    ((((hasDerivAt_id' _).const_mul ((-3) * r1)).exp.div_const 6).const_add (1 / 3)).fun_sub (((hasDerivAt_id' _).const_mul (-(r1 + 2 * r2))).exp.div_const 2)
  rw [hder.deriv]
  ring

/-- The closed form of qsym, the probability of finding the spin in its initial level 0, satisfies d(qsym)/d(tau) = 2·r1·usym − 2·r1·qsym for tau > 0. -/
theorem stay_probability_zero_level_satisfies_rate_equation (tau r1 qsym usym : ℝ) (htau : 0 < tau) (hr1 : 0 < r1)
    (eqsym : qsym = (1 + 2 * exp ((-3) * r1 * tau)) / 3)
    (eusym : usym = (1 - exp ((-3) * r1 * tau)) / 3) :
    deriv (fun tau ↦ (1 + 2 * exp ((-3) * r1 * tau)) / 3) tau = 2 * r1 * usym - 2 * r1 * qsym := by
  subst eusym eqsym
  have hder : HasDerivAt (fun tau ↦ (1 + 2 * exp ((-3) * r1 * tau)) / 3) _ tau :=
    ((((hasDerivAt_id' _).const_mul ((-3) * r1)).exp.const_mul 2).const_add 1).div_const 3
  rw [hder.deriv]
  ring

/-- The expression 1/3 + yy³/6 − yy/2, which is vsym with exp(−(r1+2·r2)·tau) replaced by yy, equals (1−yy)²·(2+yy)/6. -/
theorem transition_probability_bound_factorises (yy : ℝ) (hyy : 0 < yy) :
    1 / 3 + yy ^ 3 / 6 - yy / 2 = (1 - yy) ^ 2 * (2 + yy) / 6 := by
  ring

/-- At tau = 0, the derivative of the Choi eigenvalue psym − b with respect to tau is gb − r1 − r2. -/
theorem initial_slope_of_choi_eigenvalue (r1 r2 gb : ℝ) (hr1 : 0 < r1) (hr2 : 0 < r2) (hgb : 0 < gb) :
    deriv (fun tau ↦ 1 / 3 + exp ((-3) * r1 * tau) / 6 + exp ((-(r1 + 2 * r2)) * tau) / 2 - exp ((-gb) * tau)) 0 = gb - r1 - r2 := by
  have hder : HasDerivAt (fun tau ↦ 1 / 3 + exp ((-3) * r1 * tau) / 6 + exp ((-(r1 + 2 * r2)) * tau) / 2 - exp ((-gb) * tau)) _ 0 :=
    (((((hasDerivAt_id' _).const_mul ((-3) * r1)).exp.div_const 6).const_add (1 / 3)).fun_add (((hasDerivAt_id' _).const_mul (-(r1 + 2 * r2))).exp.div_const 2)).fun_sub ((hasDerivAt_id' _).const_mul (-gb)).exp
  rw [hder.deriv]
  simp
  ring

/-- At tau = 0, the derivative of the Choi block determinant qsym·(psym+b) − 2a² with respect to tau is 4·ga − 5·r1 − r2 − gb. -/
theorem initial_slope_of_choi_block_determinant (r1 r2 ga gb : ℝ) (hr1 : 0 < r1) (hr2 : 0 < r2) (hga : 0 < ga) (hgb : 0 < gb) :
    deriv (fun tau ↦ (1 + 2 * exp ((-3) * r1 * tau)) / 3 * (1 / 3 + exp ((-3) * r1 * tau) / 6 + exp ((-(r1 + 2 * r2)) * tau) / 2 + exp ((-gb) * tau)) - 2 * exp ((-2) * ga * tau)) 0 = 4 * ga - 5 * r1 - r2 - gb := by
  have hder : HasDerivAt (fun tau ↦ (1 + 2 * exp ((-3) * r1 * tau)) / 3 * (1 / 3 + exp ((-3) * r1 * tau) / 6 + exp ((-(r1 + 2 * r2)) * tau) / 2 + exp ((-gb) * tau)) - 2 * exp ((-2) * ga * tau)) _ 0 :=
    ((((((hasDerivAt_id' _).const_mul ((-3) * r1)).exp.const_mul 2).const_add 1).div_const 3).fun_mul ((((((hasDerivAt_id' _).const_mul ((-3) * r1)).exp.div_const 6).const_add (1 / 3)).fun_add (((hasDerivAt_id' _).const_mul (-(r1 + 2 * r2))).exp.div_const 2)).fun_add ((hasDerivAt_id' _).const_mul (-gb)).exp)).fun_sub (((hasDerivAt_id' _).const_mul ((-2) * ga)).exp.const_mul 2)
  rw [hder.deriv]
  simp
  ring

end CompletePositivityNoisyTranspositionAndA
